import Mathlib

/-!
# Level spacing in fixed-effort splitting for boron channelling in silicon

Boron ions implanted into silicon start in a channel and leave it at a constant rate 1/λ per unit depth, so they reach depth z with probability exp(−L), where L = z/λ. Fixed-effort Monte Carlo splitting estimates this probability using m equal, independent levels, each with the same number of equally costly trials. The variable u = L/m > 0 is the thickness of one level in units of the dechannelling length λ, and p = exp(−u) is the probability of crossing one level. For many trials per level, relative variance times work, in units of one trial's cost, is L²·f(u), with f(u) = (exp(u) − 1)/u². The auxiliary function s(u) = u/(1 − exp(−u)) gives the logarithmic slope of this cost, d ln f/d ln u = s − 2. These relations are taken as given; the theorems compute derivatives of f and s with respect to u.
-/

open Real

namespace LevelSpacingInFixedEffortSplitting

/-- For level thickness u > 0, the cost factor f(u) = (exp(u) − 1)/u² has derivative df/du = exp(u)·[u − 2(1 − exp(−u))]/u³. -/
theorem derivative_of_splitting_cost_factor (u : ℝ) (hu : 0 < u) :
    deriv (fun u ↦ (exp u - 1) / u ^ 2) u = exp u * (u - 2 * (1 - exp (-u))) / u ^ 3 := by
  have hder : HasDerivAt (fun u ↦ (exp u - 1) / u ^ 2) _ u :=
    ((hasDerivAt_id' _).exp.sub_const 1).fun_div ((hasDerivAt_id' _).fun_pow 2) (by positivity)
  rw [hder.deriv]
  simp only [Real.exp_add, Real.exp_sub, Real.exp_neg]
  field_simp
  ring

/-- For level thickness u > 0 with 1 − exp(−u) ≠ 0, the function s(u) = u/(1 − exp(−u)) satisfies u·ds/du = s − s²p, where p = exp(−u) is the probability of crossing one level. -/
theorem derivative_of_cost_slope_in_log_thickness (u : ℝ) (hu : 0 < u) (hne : 1 - exp (-u) ≠ 0) :
    u * deriv (fun u ↦ u / (1 - exp (-u))) u = u / (1 - exp (-u)) - (u / (1 - exp (-u))) ^ 2 * exp (-u) := by
  have hder : HasDerivAt (fun u ↦ u / (1 - exp (-u))) _ u :=
    (hasDerivAt_id' _).fun_div ((hasDerivAt_id' _).fun_neg.exp.const_sub 1) hne
  rw [hder.deriv]
  field_simp

end LevelSpacingInFixedEffortSplitting
